import Mathlib

/-!
# Amplified spontaneous emission between reflecting facets

Spontaneous emission is amplified in a uniform guide with a back and a front facet, considered for one mode and one polarisation. The gain is unaffected by the light. The facets are lossless, all reflected light returns to the same mode, and no light enters from outside. The spontaneous amplitudes gathered in the forward and backward passes are uncorrelated and have equal mean squares.

The symbol gs is the power gain of a single pass through the guide. The symbol q is the power reflectivity of each facet, seen from inside, when both facets are equal; the steady state then requires q·gs < 1. "Front output" means the spectral power density leaving through the front facet alone. Without reflections it is proportional to gs − 1.
-/

open Real

namespace AmplifiedSpontaneousEmissionBetweenReflectingFacets

/-- The gain factor (gs − 1)(1 + gs) of the front output for a perfectly reflecting back facet and a non-reflecting front facet equals gs² − 1, the single-pass factor of a guide twice as long. -/
theorem perfect_back_mirror_factor_eq_double_length_factor (gs : ℝ) (hgs : 0 < gs) :
    (gs - 1) * (1 + gs) = gs ^ 2 - 1 := by
  ring

/-- For equal facets, the expression (1 − q)(1 + q·gs)/(1 − q²·gs²) for the front output averaged over whole interference fringes, relative to the front output without reflections, simplifies to (1 − q)/(1 − q·gs). -/
theorem mean_front_output_ratio_for_equal_facets (q gs : ℝ) (hq : 0 < q) (hgs : 0 < gs) (hne : 1 - q ^ 2 * gs ^ 2 ≠ 0)
    (hne1 : 1 - q * gs ≠ 0) :
    (1 - q) * (1 + q * gs) / (1 - q ^ 2 * gs ^ 2) = (1 - q) / (1 - q * gs) := by
  field_simp
  ring

end AmplifiedSpontaneousEmissionBetweenReflectingFacets
